import Mathlib

/-!
# Radicals between two partly absorbing plates

Radicals are made at a uniform rate S per unit volume between two parallel plates a distance L apart. They are dilute in a background gas at rest and of uniform temperature, and diffuse through it with the uniform diffusivity D. The state is steady, and density varies only along the normal to the plates. Radicals are lost only at the plates, where each one that strikes is lost with probability b and otherwise returns to the gas. At a plate, the velocity distribution is taken as linear in the cosine of the angle to the normal. There, n is the radical density, v the mean thermal speed, and kw = v b/(2(2 − b)) the ratio of the net flux into the plate to n. The one-way fluxes towards and away from the plate are n v/4 + kw n/2 and n v/4 − kw n/2.
-/

open Real

namespace RadicalsBetweenTwoPartlyAbsorbingPlates

/-- With the net flux into the plate equal to kw n, the flux of radicals away from the plate is the fraction 1 − b of the flux that arrives. -/
theorem returning_flux_eq_unlost_fraction_of_arriving_flux (n v b kw : ℝ) (hn : 0 < n) (hv : 0 < v) (hb : 0 < b) (hne : 2 * (2 - b) ≠ 0)
    (ekw : kw = v * b / (2 * (2 - b))) :
    n * v / 4 - kw * n / 2 = (1 - b) * (n * v / 4 + kw * n / 2) := by
  subst ekw
  grind

/-- At a loss probability of 4/5, the ratio of the net flux into a plate to the density there is one third of the mean thermal speed. -/
theorem flux_density_ratio_at_loss_probability_four_fifths (v : ℝ) (hv : 0 < v) :
    v * (4 / 5) / (2 * (2 - 4 / 5)) = v / 3 := by
  ring

/-- The flux S L/2 into each plate, times the sum of the diffusion resistance L/(6D) and the surface resistance 1/kw, equals the mean density expression S(L²/(12D) + L(2 − b)/(v b)). -/
theorem flux_times_series_resistance_eq_mean_density (S L D v b kw : ℝ) (hS : 0 < S) (hL : 0 < L) (hD : 0 < D) (hv : 0 < v) (hb : 0 < b)
    (hne : 2 * (2 - b) ≠ 0) (hne1 : kw ≠ 0) (ekw : kw = v * b / (2 * (2 - b))) :
    S * L / 2 * (L / (6 * D) + 1 / kw) = S * (L ^ 2 / (12 * D) + L * (2 - b) / (v * b)) := by
  subst ekw
  field_simp
  ring

/-- At the loss probability b = 24D/(L v + 12D), the surface term L(2 − b)/(v b) of the mean radical lifetime equals the diffusion term L²/(12D). -/
theorem surface_term_eq_diffusion_term_at_crossover (L D v : ℝ) (hL : 0 < L) (hD : 0 < D) (hv : 0 < v) :
    L * (2 - 24 * D / (L * v + 12 * D)) / (v * (24 * D / (L * v + 12 * D))) = L ^ 2 / (12 * D) := by
  field_simp
  ring

end RadicalsBetweenTwoPartlyAbsorbingPlates
